import Mathlib

/-!
# Edge-fed parallel-plate capacitor: equivalent series capacitance and field slope in a plate

A parallel-plate capacitor of length l, width w, spacing d and permittivity ε is fed uniformly along one edge and open at the opposite edge, without fringing or radiation. Its total inductance is Ls = μ₀dl/w and its total capacitance is Cs = εwl/d. With perfectly conducting plates, the first series resonance lies at ω₁ = π/(2√(Ls·Cs)), and the series circuit with the same resonance and reactance slope has inductance Ls/2.

For plates of thickness bb and finite conductivity σ, s is the depth into a plate from its inner face. The magnetic field vanishes at the outer face and, relative to its inner-face value, has the profile sinh(kk·(bb − s))/sinh(kk·bb). Here kk stands for the propagation constant in the metal. Physically it is complex, with square jωμ₀σ at angular frequency ω; in this file it is taken real and positive.
-/

open Real

namespace EdgeFedParallelPlateCapacitorEquivalent

/-- For positive Ls and Cs, the capacitance 1/(ω₁²·Ls/2) that resonates with the inductance Ls/2 at ω₁ = π/(2√(Ls·Cs)) equals 8·Cs/π². -/
theorem equivalent_series_capacitance_at_first_resonance (Ls Cs : ℝ) (hLs : 0 < Ls) (hCs : 0 < Cs) :
    1 / ((π / (2 * √(Ls * Cs))) ^ 2 * Ls / 2) = 8 * Cs / π ^ 2 := by
  field_simp
  rw [Real.sq_sqrt (by positivity)]
  ring

/-- For real positive kk and bb, minus the derivative of the field profile sinh(kk·(bb − s))/sinh(kk·bb) with respect to the depth s equals kk·coth(kk·bb) at the inner face s = 0. -/
theorem field_profile_slope_at_inner_face (kk bb : ℝ) (hkk : 0 < kk) (hbb : 0 < bb) :
    -deriv (fun s ↦ sinh (kk * (bb - s)) / sinh (kk * bb)) 0 = kk * cosh (kk * bb) / sinh (kk * bb) := by
  have hder : HasDerivAt (fun s ↦ sinh (kk * (bb - s)) / sinh (kk * bb)) _ 0 :=
    (((hasDerivAt_id' _).const_sub bb).const_mul kk).sinh.div_const (sinh (kk * bb))
  rw [hder.deriv]
  ring

end EdgeFedParallelPlateCapacitorEquivalent
